import Mathlib

/-!
# Photoacid diffusion in a resist film with residual solvent: a free-volume hopping model

A photoacid molecule in a polymer resist film hops along a line of cells with spacing d. At position x it attempts hops at total rate r, left or right with equal probability, and each attempt succeeds with probability q. The diffusion coefficient D is defined by a mean square displacement of 2D times the time.

Residual solvent has the volume fraction p in the film, solvent included. The volumes of polymer and solvent add, and each brings its own fractional free volume, g0 for the polymer and gs for the solvent. The film's fractional free volume is written g0 + be·p, where be is its rise per unit of p. A hop needs a hole of a certain volume, and b is this volume divided by the mean total volume of a cell. With exponentially distributed free volume in the target cell, q = exp(−b/(g0 + be·p)).
-/

open Real

namespace PhotoacidDiffusionInAResistFilm

/-- For hops of length d at rate r·q/2 in each direction, the mean growth rate of the squared position from x equals 2D, with D = (r·d²/2)·q. -/
theorem squared_position_growth_rate_eq_two_mul_diffusion_coefficient (x d r q : ℝ) (hx : 0 < x) (hd : 0 < d) (hr : 0 < r) (hq : 0 < q) :
    r * q / 2 * ((x + d) ^ 2 + (x - d) ^ 2 - 2 * x ^ 2) = 2 * (r * d ^ 2 / 2) * q := by
  ring

/-- The volume-weighted fractional free volume of polymer and solvent is a linear function of the solvent fraction p, with intercept g0 and slope gs − g0. -/
theorem film_free_volume_linear_in_solvent_fraction (g0 gs p : ℝ) (hg0 : 0 < g0) (hgs : 0 < gs) (hp : 0 < p) :
    (1 - p) * g0 + p * gs = g0 + (gs - g0) * p := by
  ring

/-- The derivative of the exponent −b/(g0 + be·p) with respect to the solvent fraction p, taken at p = 0, is b·be/g0². -/
theorem diffusion_exponent_slope_at_zero_solvent (b g0 be : ℝ) (hb : 0 < b) (hg0 : 0 < g0) (hbe : 0 < be) (hne : g0 + be * 0 ≠ 0) :
    deriv (fun p ↦ (-b) / (g0 + be * p)) 0 = b * be / g0 ^ 2 := by
  have hder : HasDerivAt (fun p ↦ (-b) / (g0 + be * p)) _ 0 :=
    (hasDerivAt_const _ (-b)).fun_div (((hasDerivAt_id' _).const_mul be).const_add g0) (by positivity)
  rw [hder.deriv]
  ring

end PhotoacidDiffusionInAResistFilm
